import Mathlib

/-!
# Oxide thickness on two faces of silicon carbide

An a-face and a Si-face of silicon carbide are oxidised together, starting from bare surfaces. The oxide thickness x on each face grows with time t by the linear-parabolic law, dx/dt = B/(p + 2x) on the a-face and dx/dt = B/(q + 2x) on the Si-face. The parabolic rate constant B is common to both faces, and p and q are constant positive lengths. The symbol r is the ratio of the a-face thickness to the Si-face thickness, positive and different from 1. Y2 is the Si-face thickness, so r · Y2 is the a-face thickness. The premise eY2 gives the Si-face thickness in terms of the ratio, Y2 = (q − p · r)/(r² − 1).
-/

open Real

namespace OxideThicknessOnTwoFacesOf

/-- The Si-face thickness x₂ = Y2 given by the ratio r, together with the a-face thickness x₁ = r · Y2, satisfies the time-free growth path x₁² + p · x₁ = x₂² + q · x₂. -/
theorem thicknesses_from_ratio_satisfy_growth_path (p q r Y2 : ℝ) (hp : 0 < p) (hq : 0 < q) (hr : 0 < r) (hne : r ^ 2 - 1 ≠ 0)
    (eY2 : Y2 = (q - p * r) / (r ^ 2 - 1)) :
    (r * Y2) ^ 2 + p * r * Y2 = Y2 ^ 2 + q * Y2 := by
  subst eY2
  field_simp
  ring

/-- The a-face oxide thickness minus the Si-face oxide thickness equals (q − p · r)/(r + 1), where r is the ratio of the two thicknesses. -/
theorem thickness_difference_from_ratio (p q r Y2 : ℝ) (hp : 0 < p) (hq : 0 < q) (hr : 0 < r) (hne : r ^ 2 - 1 ≠ 0)
    (eY2 : Y2 = (q - p * r) / (r ^ 2 - 1)) :
    (r - 1) * Y2 = (q - p * r) / (r + 1) := by
  subst eY2
  field_simp
  ring

end OxideThicknessOnTwoFacesOf
